import Mathlib

/-!
# Mouth radius and threshold fluence from the depths of laser-drilled cones

Parallel laser light of uniform fluence F drills a conical via of fixed mouth radius aa. The wall absorbs an angle-independent fraction, and reflected light does not strike it again. Ablation stops when the fluence per wall area falls to the normal-incidence threshold ft. For F > ft the final depth D obeys D² = aa²(F²/ft² − 1).

Two vias i and j, drilled at fluences fi and fj to depths Di and Dj, determine aa and ft; a third via m tests the model. The coefficients gi, gj, gm are g = F²/(F² − ft²) for these vias. With δ denoting recorded or inferred minus true value, ei and ej are the combined data errors e = δD/D − g·δF/F of vias i and j. To first order, e = δaa/aa − g·δft/ft for both, so δaa/aa = (gi·ej − gj·ei)/(gi − gj) and δft/ft = (ej − ei)/(gi − gj).
-/

open Real

namespace MouthRadiusAndThresholdFluenceFrom

/-- If the squared depths Di² and Dj² follow the depth law at fluences with fi² ≠ fj², then (fi²·Dj² − fj²·Di²)/(fj² − fi²) equals the squared mouth radius aa². -/
theorem mouth_radius_sq_from_two_depths (aa ft fi fj : ℝ) (haa : 0 < aa) (hft : 0 < ft) (hfi : 0 < fi) (hfj : 0 < fj)
    (hne : fj ^ 2 - fi ^ 2 ≠ 0) :
    (fi ^ 2 * aa ^ 2 * (fj ^ 2 / ft ^ 2 - 1) - fj ^ 2 * aa ^ 2 * (fi ^ 2 / ft ^ 2 - 1)) / (fj ^ 2 - fi ^ 2) = aa ^ 2 := by
  field_simp
  ring

/-- If the squared depths Di² and Dj² follow the depth law and differ, then (fi²·Dj² − fj²·Di²)/(Dj² − Di²) equals the squared threshold fluence ft². -/
theorem threshold_fluence_sq_from_two_depths (aa ft fi fj : ℝ) (haa : 0 < aa) (hft : 0 < ft) (hfi : 0 < fi) (hfj : 0 < fj)
    (hne : aa ^ 2 * (fj ^ 2 / ft ^ 2 - 1) - aa ^ 2 * (fi ^ 2 / ft ^ 2 - 1) ≠ 0) :
    (fi ^ 2 * aa ^ 2 * (fj ^ 2 / ft ^ 2 - 1) - fj ^ 2 * aa ^ 2 * (fi ^ 2 / ft ^ 2 - 1)) / (aa ^ 2 * (fj ^ 2 / ft ^ 2 - 1) - aa ^ 2 * (fi ^ 2 / ft ^ 2 - 1)) = ft ^ 2 := by
  grind

/-- For positive gi, gj, gm, ei and ej with gi ≠ gj, the first-order relative error δaa/aa − gm·δft/ft that the inferred parameters give to the predicted depth of via m equals w·ei + (1 − w)·ej, where w = (gm − gj)/(gi − gj). -/
theorem predicted_depth_error_eq_weighted_data_errors (gi gj gm ei ej : ℝ) (hgi : 0 < gi) (hgj : 0 < gj) (hgm : 0 < gm) (hei : 0 < ei)
    (hej : 0 < ej) (hne : gi - gj ≠ 0) :
    (gi * ej - gj * ei) / (gi - gj) - gm * (ej - ei) / (gi - gj) = (gm - gj) / (gi - gj) * ei + (1 - (gm - gj) / (gi - gj)) * ej := by
  field_simp
  ring

end MouthRadiusAndThresholdFluenceFrom
